import Mathlib

/-!
# Forces on two electrons in a voltage-ramped metal cage with an opening

Two interacting electrons in a harmonic well model an H₂ molecule inside a metal cage. The cage voltage rises as rr·tt, where rr is the ramp rate and tt the time. Each electron has charge −qq, with qq the elementary charge. An opening in the cage is assumed to admit a gradient, so that an electron at coordinate x1 along the gradient gains the potential energy −qq·rr·tt·(1 + x1/ll). Here ll is the length over which the added electric potential changes by the cage voltage. The second electron has coordinate x2. The mutual repulsion is represented by the one-dimensional softened Coulomb form 1/√((x1 − x2)² + aa²), without its constant prefactor, where aa is the softening length. The quantities tt, qq, rr, ll and aa are positive. The theorems concern forces that enter Ehrenfest's equation for the mean electron position.
-/

open Real

namespace ForcesOnTwoElectronsInA

/-- The force on an electron from the added potential energy −qq·rr·tt·(1 + x1/ll), that is, minus its derivative with respect to x1, equals qq·rr·tt/ll at every position x1. -/
theorem ramp_gradient_force_is_uniform (tt qq rr ll x1 : ℝ) (htt : 0 < tt) (hqq : 0 < qq) (hrr : 0 < rr) (hll : 0 < ll) :
    -deriv (fun x1 ↦ (-qq) * rr * tt * (1 + x1 / ll)) x1 = qq * rr * tt / ll := by
  have hder : HasDerivAt (fun x1 ↦ (-qq) * rr * tt * (1 + x1 / ll)) _ x1 :=
    (((hasDerivAt_id' _).div_const ll).const_add 1).const_mul ((-qq) * rr * tt)
  rw [hder.deriv]
  ring

/-- The derivatives of the softened Coulomb interaction 1/√((x1 − x2)² + aa²) with respect to x1 and x2 sum to zero, so the forces that the two electrons exert on each other through it cancel. -/
theorem softened_coulomb_mutual_forces_cancel (aa x1 x2 : ℝ) (haa : 0 < aa) (hne : √((x1 - x2) ^ 2 + aa ^ 2) ≠ 0) :
    deriv (fun x1 ↦ 1 / √((x1 - x2) ^ 2 + aa ^ 2)) x1 + deriv (fun x2 ↦ 1 / √((x1 - x2) ^ 2 + aa ^ 2)) x2 = 0 := by
  have hder1 : HasDerivAt (fun x1 ↦ 1 / √((x1 - x2) ^ 2 + aa ^ 2)) _ x1 :=
    (hasDerivAt_const _ 1).fun_div (((((hasDerivAt_id' _).sub_const x2).fun_pow 2).add_const (aa ^ 2)).sqrt (by positivity)) hne
  have hder2 : HasDerivAt (fun x2 ↦ 1 / √((x1 - x2) ^ 2 + aa ^ 2)) _ x2 :=
    (hasDerivAt_const _ 1).fun_div (((((hasDerivAt_id' _).const_sub x1).fun_pow 2).add_const (aa ^ 2)).sqrt (by positivity)) hne
  rw [hder1.deriv, hder2.deriv]
  ring

end ForcesOnTwoElectronsInA
